import Mathlib

/-!
# Muonic bismuth-209: the potential of a uniformly charged sphere and its oscillator binding energy

A spinless, nonrelativistic muon moves in the field of a bismuth-209 nucleus, modelled as a rigid, uniformly charged sphere of radius RR and charge Ze. Here kk = Zαħc is the Coulomb coupling, mm the reduced mass, hb the reduced Planck constant ħ, rr the distance from the centre, and x = rr/RR. All are positive.

With U = kk/RR, the potential energy is the parabola −(U/2)(3 − x²) inside the sphere and the point-charge potential −U/x outside. The depth of the well is (3/2)U.

The parabola, continued to all distances, is a harmonic oscillator with angular frequency ω = √(kk/(mm·RR³)). Its ground-state binding energy, taken as given, is B_osc = (3/2)U − (3/2)ħω. Each derivative with respect to RR or mm holds the other parameters fixed.
-/

open Real

namespace MuonicBismuthThePotentialOfA

/-- In units of U, the continued parabola (x² − 3)/2 minus the point-charge potential −1/x equals (x − 1)²(x + 2)/(2x) for every x > 0. -/
theorem parabola_minus_point_charge_potential_factored (x : ℝ) (hx : 0 < x) :
    (x ^ 2 - 3) / 2 + 1 / x = (x - 1) ^ 2 * (x + 2) / (2 * x) := by
  field_simp
  ring

/-- At fixed distance rr, the nuclear radius RR times the derivative of the interior potential energy with respect to RR equals (3/2)U(1 − rr²/RR²). -/
theorem radius_derivative_of_interior_potential (kk RR rr : ℝ) (hkk : 0 < kk) (hRR : 0 < RR) (hrr : 0 < rr) :
    RR * deriv (fun RR ↦ (-kk) / (2 * RR) * (3 - rr ^ 2 / RR ^ 2)) RR = 3 / 2 * kk / RR * (1 - rr ^ 2 / RR ^ 2) := by
  have hder : HasDerivAt (fun RR ↦ (-kk) / (2 * RR) * (3 - rr ^ 2 / RR ^ 2)) _ RR :=
    ((hasDerivAt_const _ (-kk)).fun_div ((hasDerivAt_id' _).const_mul 2) (by positivity)).fun_mul (((hasDerivAt_const _ (rr ^ 2)).fun_div ((hasDerivAt_id' _).fun_pow 2) (by positivity)).const_sub 3)
  rw [hder.deriv]
  field_simp
  ring

/-- For the exterior potential in units of U, v = −1/x, twice its height above the bottom of the well, 2(v + 3/2), minus x·dv/dx equals 3(1 − 1/x). -/
theorem virial_difference_of_exterior_potential (x : ℝ) (hx : 0 < x) :
    2 * ((-1) / x + 3 / 2) - x * deriv (fun x ↦ (-1) / x) x = 3 * (1 - 1 / x) := by
  have hder : HasDerivAt (fun x ↦ (-1) / x) _ x :=
    (hasDerivAt_const _ (-1)).fun_div (hasDerivAt_id' _) (by positivity)
  rw [hder.deriv]
  field_simp
  ring

/-- The reduced mass times the derivative of the oscillator binding energy B_osc with respect to that mass equals (3/4)ħω. -/
theorem mass_derivative_of_oscillator_binding_energy (kk mm RR hb : ℝ) (hkk : 0 < kk) (hmm : 0 < mm) (hRR : 0 < RR) (hhb : 0 < hb) :
    mm * deriv (fun mm ↦ 3 / 2 * kk / RR - 3 / 2 * hb * √(kk / (mm * RR ^ 3))) mm = 3 / 4 * hb * √(kk / (mm * RR ^ 3)) := by
  have hder : HasDerivAt (fun mm ↦ 3 / 2 * kk / RR - 3 / 2 * hb * √(kk / (mm * RR ^ 3))) _ mm :=
    ((((hasDerivAt_const _ kk).fun_div ((hasDerivAt_id' _).mul_const (RR ^ 3)) (by positivity)).sqrt (by positivity)).const_mul (3 / 2 * hb)).const_sub (3 / 2 * kk / RR)
  rw [hder.deriv]
  grind

/-- The nuclear radius times the derivative of the oscillator binding energy B_osc with respect to that radius equals −(B_osc − (3/4)ħω). -/
theorem radius_derivative_of_oscillator_binding_energy (kk mm RR hb : ℝ) (hkk : 0 < kk) (hmm : 0 < mm) (hRR : 0 < RR) (hhb : 0 < hb) :
    RR * deriv (fun RR ↦ 3 / 2 * kk / RR - 3 / 2 * hb * √(kk / (mm * RR ^ 3))) RR = -(3 / 2 * kk / RR - 3 / 2 * hb * √(kk / (mm * RR ^ 3)) - 3 / 4 * hb * √(kk / (mm * RR ^ 3))) := by
  have hder : HasDerivAt (fun RR ↦ 3 / 2 * kk / RR - 3 / 2 * hb * √(kk / (mm * RR ^ 3))) _ RR :=
    ((hasDerivAt_const _ (3 / 2 * kk)).fun_div (hasDerivAt_id' _) (by positivity)).fun_sub ((((hasDerivAt_const _ kk).fun_div (((hasDerivAt_id' _).fun_pow 3).const_mul mm) (by positivity)).sqrt (by positivity)).const_mul (3 / 2 * hb))
  rw [hder.deriv]
  grind

end MuonicBismuthThePotentialOfA
